import Mathlib

/-!
# Supply voltage and the energy–delay product of a CMOS gate

A CMOS gate with threshold voltage t runs from a supply voltage V > t and drives a fixed capacitance C over the full swing. Leakage and direct current from supply to ground are neglected. The discharging transistor carries a constant current proportional to (V − t)^a, where a is the exponent of the alpha-power law. The switching energy is then E = C·V² and the delay is D = K·V/(V − t)^a, with K independent of V.

The product E·D^q weights the delay by the exponent q. In its logarithm, x = V − t is the supply voltage in excess of the threshold. The constant dd is 2 + q − q·a, and Vopt = (2 + q)·t/dd is the supply voltage at which the product is stationary. The ratio Vopt/t depends on q through the fraction q/(2 + q).
-/

open Real

namespace SupplyVoltageAndTheEnergyDelay

/-- The derivative of (2 + q)·log(t + x) − q·a·log x, the voltage-dependent part of log(E·D^q), with respect to the excess voltage x is (dd·(t + x) − (2 + q)·t)/((t + x)·x). -/
theorem deriv_log_energy_delay_product (x t a q dd : ℝ) (hx : 0 < x) (ht : 0 < t) (ha : 0 < a) (hq : 0 < q)
    (edd : dd = 2 + q - q * a) :
    deriv (fun x ↦ (2 + q) * log (t + x) - q * a * log x) x = (dd * (t + x) - (2 + q) * t) / ((t + x) * x) := by
  subst edd
  have hder : HasDerivAt (fun x ↦ (2 + q) * log (t + x) - q * a * log x) _ x :=
    ((((hasDerivAt_id' _).const_add t).log (by positivity)).const_mul (2 + q)).fun_sub (((hasDerivAt_id' _).log (by positivity)).const_mul (q * a))
  rw [hder.deriv]
  field_simp
  ring

/-- The fraction q/(2 + q) has the derivative 2/(2 + q)² with respect to the delay weight q, for positive q. -/
theorem deriv_delay_weight_fraction (q : ℝ) (hq : 0 < q) :
    deriv (fun q ↦ q / (2 + q)) q = 2 / (2 + q) ^ 2 := by
  have hder : HasDerivAt (fun q ↦ q / (2 + q)) _ q :=
    (hasDerivAt_id' _).fun_div ((hasDerivAt_id' _).const_add 2) (by positivity)
  rw [hder.deriv]
  ring

end SupplyVoltageAndTheEnergyDelay
